import Mathlib

/-!
# Worst-case channel loss in a back-channel etch

In a back-channel etch, metal is removed from an oxide channel film between two electrodes. Etching proceeds straight down at rates constant in time, starts everywhere at once, and stops when the slowest site has cleared. The channel is etched only where exposed, at the same rate at every site, and is not etched through.

h is the nominal metal thickness, and S is the nominal metal etch rate divided by the channel etch rate. u and v are fractional half-ranges, both below 1: the metal thickness runs from h(1 − u) to h(1 + u), and the metal etch rate from 1 − v to 1 + v times its nominal value. All combinations of thickness and rate occur. The greatest channel loss, as a thickness, is then 2h(u + v)/(S(1 − v²)). d is the greatest channel loss permitted.
-/

open Real

namespace WorstCaseChannelLossInA

/-- In units of the nominal metal thickness divided by the nominal metal etch rate, the clearing times of the slowest and the fastest site differ by 2(u + v)/(1 − v²). -/
theorem clearing_time_difference_slowest_fastest (u v : ℝ) (hu : 0 < u) (hv : 0 < v) (hne : 1 - v ≠ 0) (hne1 : 1 - v ^ 2 ≠ 0) :
    (1 + u) / (1 - v) - (1 - u) / (1 + v) = 2 * (u + v) / (1 - v ^ 2) := by
  field_simp
  ring

/-- The derivative of the greatest channel loss with respect to u, the fractional half-range of the metal thickness, is 2h/(S(1 − v²)). -/
theorem deriv_greatest_loss_wrt_fractional_thickness_half_range (h S u v : ℝ) (hh : 0 < h) (hS : 0 < S) (hu : 0 < u) (hv : 0 < v)
    (hne : S * (1 - v ^ 2) ≠ 0) :
    deriv (fun u ↦ 2 * h * (u + v) / (S * (1 - v ^ 2))) u = 2 * h / (S * (1 - v ^ 2)) := by
  have hder : HasDerivAt (fun u ↦ 2 * h * (u + v) / (S * (1 - v ^ 2))) _ u :=
    (((hasDerivAt_id' _).add_const v).const_mul (2 * h)).div_const (S * (1 - v ^ 2))
  rw [hder.deriv]
  ring

/-- The derivative of the greatest channel loss with respect to v, the fractional half-range of the metal etch rate, is 2h(1 + 2uv + v²)/(S(1 − v²)²). -/
theorem deriv_greatest_loss_wrt_fractional_rate_half_range (h S u v : ℝ) (hh : 0 < h) (hS : 0 < S) (hu : 0 < u) (hv : 0 < v)
    (hne : S * (1 - v ^ 2) ≠ 0) (hne1 : S * (1 - v ^ 2) ^ 2 ≠ 0) :
    deriv (fun v ↦ 2 * h * (u + v) / (S * (1 - v ^ 2))) v = 2 * h * (1 + 2 * u * v + v ^ 2) / (S * (1 - v ^ 2) ^ 2) := by
  have hder : HasDerivAt (fun v ↦ 2 * h * (u + v) / (S * (1 - v ^ 2))) _ v :=
    (((hasDerivAt_id' _).const_add u).const_mul (2 * h)).fun_div ((((hasDerivAt_id' _).fun_pow 2).const_sub 1).const_mul S) hne
  rw [hder.deriv]
  field_simp
  ring

/-- The ratio of the derivative of the greatest channel loss with respect to v to that with respect to u, (1 + 2uv + v²)/(1 − v²), equals 1 + 2v(u + v)/(1 − v²). -/
theorem ratio_of_loss_derivatives_eq_one_add (u v : ℝ) (hu : 0 < u) (hv : 0 < v) (hne : 1 - v ^ 2 ≠ 0) :
    (1 + 2 * u * v + v ^ 2) / (1 - v ^ 2) = 1 + 2 * v * (u + v) / (1 - v ^ 2) := by
  field_simp
  ring

/-- With the value Sd(1 − v²)/(2h) − v inserted for u, the fractional half-range of the metal thickness, the formula for the greatest channel loss gives the permitted loss d. -/
theorem greatest_loss_at_limiting_fractional_thickness_half_range (h S v d : ℝ) (hh : 0 < h) (hS : 0 < S) (hv : 0 < v) (hd : 0 < d)
    (hne : S * (1 - v ^ 2) ≠ 0) :
    2 * h * (S * d * (1 - v ^ 2) / (2 * h) - v + v) / (S * (1 - v ^ 2)) = d := by
  grind

end WorstCaseChannelLossInA
